import Mathlib

/-!
# Closed forms of the 6j symbol with four equal spins and one edge of spin 1 or 2

Consider the scaled Wigner 6j symbol W_k(L) = (−1)^(2j+L+k) q {j j L; j j k}, with four spins equal to j and q = 2j + 1. Write u1 = q² − (L+1)² and u2 = q² − (L+2)². Racah's formula gives the following expressions, taken here as premises:

W₁ = (u1 − L²)/(q² − 1),
W₂ = [(L(L−1))² − 4L²·u1 + u1·u2]/[(q² − 1)(q² − 4)].

W2f denotes this expression for W₂. KK = (q² − 1)/4 equals j(j+1). The variable xx = 1 − L(L+1)/(2·KK) is the cosine of the apex angle of a triangle with sides √KK, √KK and √(L(L+1)), and p2 = (3·xx² − 1)/2 is the Legendre polynomial P₂(xx). The theorems are algebraic identities in real variables, with the variables q and L positive and the denominators nonzero.
-/

open Real

namespace ClosedFormsOfTheJSymbol

/-- The expression for W₁(L) equals the apex cosine xx = 1 − L(L+1)/(2j(j+1)). -/
theorem w1_eq_apex_cosine (q L u1 KK xx : ℝ) (hq : 0 < q) (hL : 0 < L) (hne : 2 * KK ≠ 0) (hne1 : q ^ 2 - 1 ≠ 0)
    (eu1 : u1 = q ^ 2 - (L + 1) ^ 2) (eKK : KK = (q ^ 2 - 1) / 4)
    (exx : xx = 1 - L * (L + 1) / (2 * KK)) :
    (u1 - L ^ 2) / (q ^ 2 - 1) = xx := by
  subst exx eKK eu1
  field_simp
  ring

/-- The expression for W₂(L) equals the Legendre polynomial P₂(xx) plus the correction 3(P₂(xx) − xx)/(4j(j+1) − 3). -/
theorem w2_eq_legendre_plus_correction (q L KK u1 u2 W2f xx p2 : ℝ) (hq : 0 < q) (hL : 0 < L)
    (hne : (q ^ 2 - 1) * (q ^ 2 - 4) ≠ 0) (hne1 : 2 * KK ≠ 0) (hne2 : 4 * KK - 3 ≠ 0)
    (eKK : KK = (q ^ 2 - 1) / 4) (eu1 : u1 = q ^ 2 - (L + 1) ^ 2)
    (eu2 : u2 = q ^ 2 - (L + 2) ^ 2)
    (eW2f : W2f = ((L * (L - 1)) ^ 2 - 4 * L ^ 2 * u1 + u1 * u2) / ((q ^ 2 - 1) * (q ^ 2 - 4)))
    (exx : xx = 1 - L * (L + 1) / (2 * KK)) (ep2 : p2 = (3 * xx ^ 2 - 1) / 2) :
    W2f = p2 + 3 * (p2 - xx) / (4 * KK - 3) := by
  subst ep2 exx eW2f eu2 eu1 eKK
  grind

end ClosedFormsOfTheJSymbol
